import Mathlib

/-!
# Hole capture by a three-state oxide defect: decay-rate discriminant and field dependence of the barriers

A defect in SiO₂ captures a hole through a Markov process with constant rates: a from neutral state 1 to charged metastable state 2′, b back, and c from 2′ to relaxed state 2. The decay rates k of the capture-time distribution solve k²−(a+b+c)k+ac = 0.

Charge transfer is classical. Along a dimensionless coordinate u, states 1 and 2′ have energies l·u² and l·(u−1)²+d−w·y. Here y is the uniform oxide field, l the reorganisation energy, d the zero-field energy of the minimum of 2′ above that of 1, and w the elementary charge times the defect's distance from the channel interface. The parameters l, d and w are independent of field. The parabolas cross at u* = (l+d−w·y)/(2l), and each charge-transfer barrier is the climb from the initial minimum to this crossing. The quantities a, b, c, y, l, d and w are positive.
-/

open Real

namespace HoleCaptureByAThreeState

/-- The discriminant (a+b+c)² − 4ac of the quadratic equation for the decay rates equals (a−c)² + b² + 2b(a+c). -/
theorem decay_rate_discriminant_expansion (a b c : ℝ) (ha : 0 < a) (hb : 0 < b) (hc : 0 < c) :
    (a + b + c) ^ 2 - 4 * a * c = (a - c) ^ 2 + b ^ 2 + 2 * b * (a + c) := by
  ring

/-- The barrier (l+d−w·y)²/(4l) for taking up a hole, 1 → 2′, has the derivative −w·u* with respect to the field y, where u* = (l+d−w·y)/(2l) is the crossing point. -/
theorem forward_barrier_field_derivative (y l d w : ℝ) (hy : 0 < y) (hl : 0 < l) (hd : 0 < d) (hw : 0 < w) :
    deriv (fun y ↦ (l + d - w * y) ^ 2 / (4 * l)) y = (-w) * (l + d - w * y) / (2 * l) := by
  have hder : HasDerivAt (fun y ↦ (l + d - w * y) ^ 2 / (4 * l)) _ y :=
    ((((hasDerivAt_id' _).const_mul w).const_sub (l + d)).fun_pow 2).div_const (4 * l)
  rw [hder.deriv]
  ring

/-- The barrier (l−d+w·y)²/(4l) for returning the hole, 2′ → 1, has the derivative w·(1−u*) with respect to the field y, where u* = (l+d−w·y)/(2l) is the crossing point. -/
theorem return_barrier_field_derivative (y l d w : ℝ) (hy : 0 < y) (hl : 0 < l) (hd : 0 < d) (hw : 0 < w) :
    deriv (fun y ↦ (l - d + w * y) ^ 2 / (4 * l)) y = w * (1 - (l + d - w * y) / (2 * l)) := by
  have hder : HasDerivAt (fun y ↦ (l - d + w * y) ^ 2 / (4 * l)) _ y :=
    ((((hasDerivAt_id' _).const_mul w).const_add (l - d)).fun_pow 2).div_const (4 * l)
  rw [hder.deriv]
  field_simp
  ring

end HoleCaptureByAThreeState
